import Mathlib

/-!
# Critical quench in model A: one-loop mass shift, coupling flow and fluctuation–dissipation ratio

A non-conserved order parameter φ with nn = N components and free-energy density (∇φ)²/2 + rφ²/2 + g(φ²)²/24 (in units of k_BT; gg = g) is quenched to criticality in d = 4 − ε dimensions. A fluctuation mode with squared wave number kk = q², in a uniform background with pp = φ², contributes ½[ln(q² + gφ²/2) + (N − 1) ln(q² + gφ²/6)] to the free energy. Lowering the cutoff Λ by the factor exp(−ℓ), with ell = ℓ, and rescaling makes u = gΛ^(−ε)/(16π²) flow as du/dℓ = εu − (N + 8)u²/3, starting from u0. The limiting fluctuation–dissipation ratio is X∞ = (1 − 2θ)/(2(1 − θ)), where θ = (N + 2)ε/(4(N + 8)) is the ageing exponent of the response. These one-loop expressions are taken as given. Both ee and xr denote ε, the latter as a differentiation variable.
-/

open Real

namespace CriticalQuenchInModelAOne

/-- For positive q², g and N, twice the derivative of a mode's free-energy contribution with respect to φ² at φ² = 0, which is its contribution to the mass term, equals (N + 2)g/(6q²). -/
theorem one_loop_mass_shift_per_mode (kk gg nn : ℝ) (hkk : 0 < kk) (hgg : 0 < gg) (hnn : 0 < nn) :
    2 * deriv (fun pp ↦ (log (kk + gg * pp / 2) + (nn - 1) * log (kk + gg * pp / 6)) / 2) 0 = (nn + 2) * gg / (6 * kk) := by
  have hder : HasDerivAt (fun pp ↦ (log (kk + gg * pp / 2) + (nn - 1) * log (kk + gg * pp / 6)) / 2) _ 0 :=
    ((((((hasDerivAt_id' _).const_mul gg).div_const 2).const_add kk).log (by positivity)).fun_add ((((((hasDerivAt_id' _).const_mul gg).div_const 6).const_add kk).log (by positivity)).const_mul (nn - 1))).div_const 2
  rw [hder.deriv]
  ring

/-- For positive N, ε, u0 and ℓ, the coupling u(ℓ) = u*/[1 + (u*/u0 − 1) exp(−εℓ)] with u* = 3ε/(N + 8) satisfies du/dℓ = εu − (N + 8)u²/3 wherever its denominator is nonzero. -/
theorem running_coupling_solves_one_loop_flow (nn ell u0 ee : ℝ) (hnn : 0 < nn) (hell : 0 < ell) (hu0 : 0 < u0) (hee : 0 < ee)
    (hne : 1 + (3 * ee / ((nn + 8) * u0) - 1) * exp ((-ee) * ell) ≠ 0) :
    deriv (fun ell ↦ 3 * ee / (nn + 8) / (1 + (3 * ee / ((nn + 8) * u0) - 1) * exp ((-ee) * ell))) ell = ee * (3 * ee / (nn + 8)) / (1 + (3 * ee / ((nn + 8) * u0) - 1) * exp ((-ee) * ell)) - (nn + 8) / 3 * (3 * ee / (nn + 8) / (1 + (3 * ee / ((nn + 8) * u0) - 1) * exp ((-ee) * ell))) ^ 2 := by
  have hder : HasDerivAt (fun ell ↦ 3 * ee / (nn + 8) / (1 + (3 * ee / ((nn + 8) * u0) - 1) * exp ((-ee) * ell))) _ ell :=
    (hasDerivAt_const _ (3 * ee / (nn + 8))).fun_div ((((hasDerivAt_id' _).const_mul (-ee)).exp.const_mul (3 * ee / ((nn + 8) * u0) - 1)).const_add 1) hne
  rw [hder.deriv]
  field_simp
  ring

/-- For positive N and θ = (N + 2)ε/(4(N + 8)), the derivative of X∞ = (1 − 2θ)/(2(1 − θ)) with respect to ε at ε = 0 equals −½ · (N + 2)/(4(N + 8)). -/
theorem fluctuation_dissipation_ratio_slope_in_epsilon (nn : ℝ) (hnn : 0 < nn) (hne : 2 * (1 - (nn + 2) * 0 / (4 * (nn + 8))) ≠ 0) :
    deriv (fun xr ↦ (1 - 2 * (nn + 2) * xr / (4 * (nn + 8))) / (2 * (1 - (nn + 2) * xr / (4 * (nn + 8))))) 0 = (-(1 / 2)) * (nn + 2) / (4 * (nn + 8)) := by
  have hder : HasDerivAt (fun xr ↦ (1 - 2 * (nn + 2) * xr / (4 * (nn + 8))) / (2 * (1 - (nn + 2) * xr / (4 * (nn + 8))))) _ 0 :=
    ((((hasDerivAt_id' _).const_mul (2 * (nn + 2))).div_const (4 * (nn + 8))).const_sub 1).fun_div (((((hasDerivAt_id' _).const_mul (nn + 2)).div_const (4 * (nn + 8))).const_sub 1).const_mul 2) (by positivity)
  rw [hder.deriv]
  ring

end CriticalQuenchInModelAOne
